import Mathlib

/-!
# Langmuir coverage of a surface under simultaneous beam cleaning and re-adsorption

An argon beam cleans a surface while residual gas adsorbs on it. Each of its Nₛ sites per area holds at most one adsorbate. Empty sites fill at the constant rate a = sF/Nₛ (gas flux F, sticking probability s); occupied sites are cleared at the constant rate b = YJ/Nₛ (beam flux J, yield Y at full coverage). Thermal desorption and hopping are absent. The coverage theta is the occupied fraction at time t, starting from th0; thfull is the coverage starting from 1.

Two sites are cleared either separately and independently, or jointly, by strikes at rate b that empty both. P2j is the probability that both are occupied at time t under joint clearing, starting fully occupied. The stationary probabilities of both occupied and both empty are 2a²/((a+b)(2a+b)) and b/(2a+b) for joint clearing, a²/(a+b)² and b²/(a+b)² for separate clearing. Throughout, a, b, t and th0 are positive.
-/

open Real

namespace LangmuirCoverageOfASurfaceUnder

/-- The coverage theta = a/(a+b) + (th0 − a/(a+b))·exp(−(a+b)t) has the time derivative a(1 − theta) − b·theta, adsorption on empty sites minus removal from occupied ones. -/
theorem coverage_satisfies_balance_equation (a b t th0 theta : ℝ) (ha : 0 < a) (hb : 0 < b) (ht : 0 < t) (hth0 : 0 < th0)
    (etheta : theta = a / (a + b) + (th0 - a / (a + b)) * exp ((-(a + b)) * t)) :
    deriv (fun t ↦ a / (a + b) + (th0 - a / (a + b)) * exp ((-(a + b)) * t)) t = a * (1 - theta) - b * theta := by
  subst etheta
  have hder : HasDerivAt (fun t ↦ a / (a + b) + (th0 - a / (a + b)) * exp ((-(a + b)) * t)) _ t :=
    (((hasDerivAt_id' _).const_mul (-(a + b))).exp.const_mul (th0 - a / (a + b))).const_add (a / (a + b))
  rw [hder.deriv]
  field_simp
  ring

/-- At time zero the coverage a/(a+b) + (th0 − a/(a+b))·exp(−(a+b)t) equals th0. -/
theorem coverage_starts_at_initial_value (a b th0 : ℝ) (ha : 0 < a) (hb : 0 < b) (hth0 : 0 < th0) :
    a / (a + b) + (th0 - a / (a + b)) * exp ((-(a + b)) * 0) = th0 := by
  norm_num

/-- The three-term expression P2j for the probability that both sites are occupied under joint clearing satisfies dP2j/dt = 2a·thfull − (2a+b)·P2j, where thfull = a/(a+b) + b/(a+b)·exp(−(a+b)t). -/
theorem joint_pair_probability_satisfies_rate_equation (a b t P2j thfull : ℝ) (ha : 0 < a) (hb : 0 < b) (ht : 0 < t)
    (eP2j : P2j = 2 * a ^ 2 / ((a + b) * (2 * a + b)) + 2 * b / (a + b) * exp ((-(a + b)) * t) - b / (2 * a + b) * exp ((-(2 * a + b)) * t))
    (ethfull : thfull = a / (a + b) + b / (a + b) * exp ((-(a + b)) * t)) :
    deriv (fun t ↦ 2 * a ^ 2 / ((a + b) * (2 * a + b)) + 2 * b / (a + b) * exp ((-(a + b)) * t) - b / (2 * a + b) * exp ((-(2 * a + b)) * t)) t = 2 * a * thfull - (2 * a + b) * P2j := by
  subst ethfull eP2j
  have hder : HasDerivAt (fun t ↦ 2 * a ^ 2 / ((a + b) * (2 * a + b)) + 2 * b / (a + b) * exp ((-(a + b)) * t) - b / (2 * a + b) * exp ((-(2 * a + b)) * t)) _ t :=
    ((((hasDerivAt_id' _).const_mul (-(a + b))).exp.const_mul (2 * b / (a + b))).const_add (2 * a ^ 2 / ((a + b) * (2 * a + b)))).fun_sub (((hasDerivAt_id' _).const_mul (-(2 * a + b))).exp.const_mul (b / (2 * a + b)))
  rw [hder.deriv]
  field_simp
  ring

/-- The stationary probability that both sites are occupied under joint clearing, 2a²/((a+b)(2a+b)), exceeds that under separate clearing, a²/(a+b)², by a²b/((a+b)²(2a+b)). -/
theorem stationary_excess_of_covered_pairs_under_joint_clearing (a b : ℝ) (ha : 0 < a) (hb : 0 < b) :
    2 * a ^ 2 / ((a + b) * (2 * a + b)) - a ^ 2 / (a + b) ^ 2 = a ^ 2 * b / ((a + b) ^ 2 * (2 * a + b)) := by
  field_simp
  ring

/-- The stationary probability that both sites are empty under joint clearing, b/(2a+b), exceeds that under separate clearing, b²/(a+b)², by a²b/((a+b)²(2a+b)). -/
theorem stationary_excess_of_clean_pairs_under_joint_clearing (a b : ℝ) (ha : 0 < a) (hb : 0 < b) :
    b / (2 * a + b) - b ^ 2 / (a + b) ^ 2 = a ^ 2 * b / ((a + b) ^ 2 * (2 * a + b)) := by
  field_simp
  ring

end LangmuirCoverageOfASurfaceUnder
